import Mathlib

/-!
# Single-pole form of the surface and cavity response of a one-oscillator dielectric

A charge in a localised level polarises a nearby dielectric that does not overlap with it. For permittivity ε, the change of the screened interaction is proportional to (ε − 1)/(ε + 1) above a flat surface, and to 1 − 1/ε at the centre of a spherical cavity. The dielectric is assumed to be local and made of one kind of undamped oscillator. Frequencies are written as energies.

In the theorems, e1 is the static permittivity, v the oscillator energy and w the frequency, all positive. The permittivity at frequency w is er = 1 + (e1 − 1)·v²/(v² − w²). The symbols osur = v²·(e1 + 1)/2 and ocav = v²·e1 are the squares of the response energies of the surface and of the cavity. All denominators are assumed to be nonzero.
-/

open Real

namespace SinglePoleFormOfTheSurface

/-- For the one-oscillator dielectric, the surface image factor (er − 1)/(er + 1) equals its static value (e1 − 1)/(e1 + 1) times osur/(osur − w²), where osur = v²·(e1 + 1)/2 is the squared response energy of the surface. -/
theorem surface_image_factor_single_pole_form (e1 v w er osur : ℝ) (he1 : 0 < e1) (hv : 0 < v) (hw : 0 < w) (hne : v ^ 2 - w ^ 2 ≠ 0)
    (hne1 : er + 1 ≠ 0) (hne2 : osur - w ^ 2 ≠ 0)
    (eer : er = 1 + (e1 - 1) * v ^ 2 / (v ^ 2 - w ^ 2)) (eosur : osur = v ^ 2 * (e1 + 1) / 2) :
    (er - 1) / (er + 1) = (e1 - 1) / (e1 + 1) * osur / (osur - w ^ 2) := by
  subst eosur eer
  field_simp
  ring

/-- For the one-oscillator dielectric, the cavity factor 1 − 1/er equals its static value 1 − 1/e1 times ocav/(ocav − w²), where ocav = v²·e1 is the squared response energy of the cavity. -/
theorem cavity_polarisation_factor_single_pole_form (e1 v w er ocav : ℝ) (he1 : 0 < e1) (hv : 0 < v) (hw : 0 < w) (hne : v ^ 2 - w ^ 2 ≠ 0)
    (hne1 : er ≠ 0) (hne2 : ocav - w ^ 2 ≠ 0)
    (eer : er = 1 + (e1 - 1) * v ^ 2 / (v ^ 2 - w ^ 2)) (eocav : ocav = v ^ 2 * e1) :
    1 - 1 / er = (1 - 1 / e1) * ocav / (ocav - w ^ 2) := by
  subst eocav eer
  grind

end SinglePoleFormOfTheSurface
